# The natural-occupation functional of the half-filled Hubbard dimer: minimum, minimiser and exact energy

A natural-orbital functional calculation minimises an energy expression over the natural orbitals and their occupation numbers; with the orbitals held fixed, the minimisation over occupations remains. For the symmetric two-site Hubbard model with two electrons, hopping $t>0$ and repulsion $U\ge 0$, taking the bonding and antibonding orbitals as natural orbitals, with the same occupations for both spins, leaves one occupation $n\in[0,1]$. For the functional $F(n)$ defined below, which is the energy of a two-electron state with these occupations, the minimisation has a closed answer equal to the exact energy. An occupation optimiser can be checked against it, in this one-parameter model only.

```lean
import Mathlib

open Matrix

namespace HubbardDimerNaturalOccupation

noncomputable section
```

## Objects

Set $R=\sqrt{U^2+16t^2}$ (`gap`), $E_0=(U-R)/2$ (`groundEnergy`), $n^*=\tfrac12+2t/R$ (`optimalOccupation`) and
$$F(n)=-2t(2n-1)+\tfrac U2-U\sqrt{n(1-n)}$$
(`functional`). Here $n$ is the bonding occupation per spin and $1-n$ the antibonding one. The minus sign in front of the root is part of the definition. The Lean name `gap` is only a label: $R$ is not the lowest excitation energy of the dimer.

```lean
/-- The energy scale `R = sqrt (U² + 16 t²)`. -/
def gap (t U : ℝ) : ℝ := Real.sqrt (U ^ 2 + 16 * t ^ 2)

/-- The energy `(U - R) / 2`. -/
def groundEnergy (t U : ℝ) : ℝ := (U - gap t U) / 2

/-- The natural-occupation functional `-2t(2n - 1) + U/2 - U sqrt (n (1 - n))`. -/
def functional (t U n : ℝ) : ℝ :=
  -2 * t * (2 * n - 1) + U / 2 - U * Real.sqrt (n * (1 - n))

/-- The occupation `1/2 + 2t/R`. -/
def optimalOccupation (t U : ℝ) : ℝ := 1 / 2 + 2 * t / gap t U
```

The state space is the sector with one up and one down electron. A state is a real vector $x=(x_0,x_1,x_2,x_3)$ of amplitudes on the configurations (site of up, site of down) $=11,22,12,21$. The Hamiltonian $H$ has $U$ on the doubly occupied configurations and $-t$ between each doubly and each singly occupied one. With all up operators ordered before the down operators, no fermion signs appear.

```lean
/-- The dimer Hamiltonian for one up and one down electron, in the basis
(site of up, site of down) = 11, 22, 12, 21. -/
def hamiltonian (t U : ℝ) : Matrix (Fin 4) (Fin 4) ℝ :=
  !![U, 0, -t, -t; 0, U, -t, -t; -t, -t, 0, 0; -t, -t, 0, 0]
```

The normalised orbitals are $b=(|1\rangle+|2\rangle)/\sqrt2$ and $a=(|1\rangle-|2\rangle)/\sqrt2$. The operator $N_{b\uparrow}$ projects the up electron on $b$ and leaves the down electron alone, so it couples index 0 with 3 and 1 with 2. The unit vectors $|bb\rangle$ and $|aa\rangle$ put both electrons in one orbital, and the pair state is $\psi_n=\sqrt n\,|bb\rangle-\sqrt{1-n}\,|aa\rangle$.

```lean
/-- The number operator of the bonding orbital for the up electron, in the same basis. -/
def bondingNumberUp : Matrix (Fin 4) (Fin 4) ℝ :=
  !![1 / 2, 0, 0, 1 / 2; 0, 1 / 2, 1 / 2, 0; 0, 1 / 2, 1 / 2, 0; 1 / 2, 0, 0, 1 / 2]

/-- Both electrons in the bonding orbital. -/
def bondingPair : Fin 4 → ℝ := ![1 / 2, 1 / 2, 1 / 2, 1 / 2]

/-- Both electrons in the antibonding orbital. -/
def antibondingPair : Fin 4 → ℝ := ![1 / 2, 1 / 2, -1 / 2, -1 / 2]

/-- The state `sqrt n |bonding pair⟩ - sqrt (1 - n) |antibonding pair⟩`. -/
def pairState (n : ℝ) : Fin 4 → ℝ :=
  Real.sqrt n • bondingPair - Real.sqrt (1 - n) • antibondingPair
```

## Minimising the functional

For $t>0$ the radicand is positive, so $R>0$ and $R^2=U^2+16t^2$.

```lean
/-- For `t > 0` the scale `R` is positive and `R² = U² + 16 t²`. -/
theorem gap_spec {t : ℝ} (ht : 0 < t) (U : ℝ) :
    0 < gap t U ∧ gap t U ^ 2 = U ^ 2 + 16 * t ^ 2 :=
  ⟨Real.sqrt_pos.mpr (by positivity), Real.sq_sqrt (by positivity)⟩
```

Write $u=2n-1$ and $s=\sqrt{n(1-n)}$. On $[0,1]$, $s^2=n(1-n)$, hence $u^2+4s^2=1$. Expanding,
$$(Ru-4t)^2+(2Rs-U)^2=R^2(u^2+4s^2)+(16t^2+U^2)-8tRu-4RUs=2R^2-8tRu-4RUs.$$
Since $F(n)-E_0=-2tu-Us+R/2$, the right side equals $4R\,(F(n)-E_0)$. The `linear_combination` uses the relation for $R^2$ (`hR`) and the one for $s^2$ (`hs`). The identity needs no sign condition on $t$ or $U$.

```lean
/-- On `[0, 1]`, `4R` times the excess of the functional over `(U - R)/2` equals
`(R (2n - 1) - 4t)² + (2R sqrt (n (1 - n)) - U)²`. -/
theorem excess_identity (t U : ℝ) {n : ℝ} (hn : n ∈ Set.Icc (0 : ℝ) 1) :
    4 * gap t U * (functional t U n - groundEnergy t U) =
      (gap t U * (2 * n - 1) - 4 * t) ^ 2
        + (2 * gap t U * Real.sqrt (n * (1 - n)) - U) ^ 2 := by
  have hR : gap t U ^ 2 = U ^ 2 + 16 * t ^ 2 := Real.sq_sqrt (by positivity)
  have hs : Real.sqrt (n * (1 - n)) ^ 2 = n * (1 - n) :=
    Real.sq_sqrt (mul_nonneg hn.1 (sub_nonneg.2 hn.2))
  unfold functional groundEnergy
  linear_combination hR - 4 * gap t U ^ 2 * hs
```

From $16t^2\le R^2$ follows $4t\le R$ (`h4`), so $0<2t/R\le\tfrac12$ and $n^*\in[0,1]$. Then
$$n^*(1-n^*)=\tfrac14-\frac{4t^2}{R^2}=\frac{R^2-16t^2}{4R^2}=\Big(\frac{U}{2R}\Big)^2,$$
which `hprod` proves after multiplying by $R^2$. The root is $s=U/(2R)$ because $U\ge0$, and this is where `hU` enters. Both squares vanish (`h1`, `h2`), and $4R\neq0$ gives $F(n^*)=E_0$. At $U=0$ one has $R=4t$ and $n^*=1$, the endpoint.

```lean
/-- For `t > 0` and `U ≥ 0` the occupation `1/2 + 2t/R` lies in `[0, 1]` and the functional
takes the value `(U - R)/2` there. -/
theorem functional_optimal {t U : ℝ} (ht : 0 < t) (hU : 0 ≤ U) :
    optimalOccupation t U ∈ Set.Icc (0 : ℝ) 1 ∧
      functional t U (optimalOccupation t U) = groundEnergy t U := by
  obtain ⟨hR, hR2⟩ := gap_spec ht U
  have h4 : 4 * t ≤ gap t U :=
    (abs_le_of_sq_le_sq' (by nlinarith [sq_nonneg U]) hR.le).2
  have hle : 2 * t / gap t U ≤ 1 / 2 := by
    rw [div_le_iff₀ hR]
    linarith
  have hpos : 0 < 2 * t / gap t U := by positivity
  have hmem : optimalOccupation t U ∈ Set.Icc (0 : ℝ) 1 := by
    unfold optimalOccupation
    constructor <;> linarith
  have ha : 2 * t / gap t U * gap t U = 2 * t := by field_simp
  have hb : U / (2 * gap t U) * gap t U = U / 2 := by field_simp
  -- at the optimum `n (1 - n) = (U / 2R)²`
  have hprod : optimalOccupation t U * (1 - optimalOccupation t U)
      = (U / (2 * gap t U)) ^ 2 := by
    apply mul_right_cancel₀ (pow_ne_zero 2 hR.ne')
    unfold optimalOccupation
    generalize 2 * t / gap t U = a at ha ⊢
    generalize U / (2 * gap t U) = b at hb ⊢
    linear_combination (1 / 4) * hR2 - (a * gap t U + 2 * t) * ha - (b * gap t U + U / 2) * hb
  have hs : Real.sqrt (optimalOccupation t U * (1 - optimalOccupation t U))
      = U / (2 * gap t U) := by
    rw [hprod]
    exact Real.sqrt_sq (by positivity)
  -- both squares of the excess identity vanish
  have h1 : gap t U * (2 * optimalOccupation t U - 1) - 4 * t = 0 := by
    unfold optimalOccupation
    linear_combination 2 * ha
  have h2 : 2 * gap t U * (U / (2 * gap t U)) - U = 0 := by linear_combination 2 * hb
  have hex := excess_identity t U hmem
  rw [hs, h1, h2] at hex
  have h0 : 4 * gap t U * (functional t U (optimalOccupation t U) - groundEnergy t U) = 0 := by
    rw [hex]
    norm_num
  have hne : 4 * gap t U ≠ 0 := by positivity
  exact ⟨hmem, sub_eq_zero.mp ((mul_eq_zero.mp h0).resolve_left hne)⟩
```

The main theorem has two parts. `IsLeast` of the image of $[0,1]$ under $F$ says that $E_0$ is a value of $F$ there and that no value is smaller. The second part says that for $n\in[0,1]$, $F(n)=E_0$ holds if and only if $n=n^*$. For the bound, $F(n)<E_0$ would make $4R(F(n)-E_0)$ negative although it is a sum of squares. For uniqueness, $F(n)=E_0$ forces $R(2n-1)=4t$, that is $2t/R=n-\tfrac12$.

```lean
/-- For `t > 0` and `U ≥ 0` the functional has minimum `(U - R)/2` on `[0, 1]`, attained
exactly at `n = 1/2 + 2t/R`. -/
theorem functional_minimum {t U : ℝ} (ht : 0 < t) (hU : 0 ≤ U) :
    IsLeast (functional t U '' Set.Icc 0 1) (groundEnergy t U) ∧
      ∀ n ∈ Set.Icc (0 : ℝ) 1,
        (functional t U n = groundEnergy t U ↔ n = optimalOccupation t U) := by
  obtain ⟨hR, -⟩ := gap_spec ht U
  obtain ⟨hmem, hval⟩ := functional_optimal ht hU
  refine ⟨⟨⟨_, hmem, hval⟩, ?_⟩, fun n hn => ⟨fun h => ?_, fun h => by rw [h, hval]⟩⟩
  · rintro _ ⟨n, hn, rfl⟩
    have hex := excess_identity t U hn
    by_contra hlt
    have hneg : 4 * gap t U * (functional t U n - groundEnergy t U) < 0 :=
      mul_neg_of_pos_of_neg (by positivity) (by linarith [not_le.mp hlt])
    linarith [sq_nonneg (gap t U * (2 * n - 1) - 4 * t),
      sq_nonneg (2 * gap t U * Real.sqrt (n * (1 - n)) - U)]
  · -- equality forces the first square to vanish
    have hex := excess_identity t U hn
    rw [h, sub_self, mul_zero] at hex
    have hsq : (gap t U * (2 * n - 1) - 4 * t) ^ 2 = 0 := by
      linarith [sq_nonneg (gap t U * (2 * n - 1) - 4 * t),
        sq_nonneg (2 * gap t U * Real.sqrt (n * (1 - n)) - U)]
    have h1 : gap t U * (2 * n - 1) - 4 * t = 0 := (pow_eq_zero_iff two_ne_zero).mp hsq
    have h2 : 2 * t / gap t U = n - 1 / 2 := by
      rw [div_eq_iff hR.ne']
      linear_combination (-1 / 2) * h1
    unfold optimalOccupation
    linarith
```

For attraction, $U<0$, one has $2Rs-U\ge -U>0$, so the second square is strictly positive and $F(n)>E_0$ at every $n\in[0,1]$. The value $(U-R)/2$ is then never reached by this functional.

```lean
/-- For `t > 0` and attractive interaction `U < 0` the functional lies strictly above
`(U - R)/2` at every `n` in `[0, 1]`. -/
theorem functional_attractive {t U n : ℝ} (ht : 0 < t) (hU : U < 0)
    (hn : n ∈ Set.Icc (0 : ℝ) 1) : groundEnergy t U < functional t U n := by
  obtain ⟨hR, -⟩ := gap_spec ht U
  have hex := excess_identity t U hn
  have hs : 0 ≤ 2 * gap t U * Real.sqrt (n * (1 - n)) := by positivity
  have hp : 0 < (2 * gap t U * Real.sqrt (n * (1 - n)) - U) ^ 2 := pow_pos (by linarith) 2
  by_contra hle
  have hneg : 4 * gap t U * (functional t U n - groundEnergy t U) ≤ 0 :=
    mul_nonpos_of_nonneg_of_nonpos (by positivity) (by linarith [not_lt.mp hle])
  linarith [sq_nonneg (gap t U * (2 * n - 1) - 4 * t)]
```

## The functional as an energy

Multiplying out the quadratic form gives
$$\langle x,Hx\rangle=U(x_0^2+x_1^2)-2t(x_0+x_1)(x_2+x_3),$$
written `x ⬝ᵥ hamiltonian t U *ᵥ x` in Lean.

```lean
/-- The expectation value of the Hamiltonian written in the four amplitudes. -/
theorem energy_eq (t U : ℝ) (x : Fin 4 → ℝ) :
    x ⬝ᵥ hamiltonian t U *ᵥ x
      = U * (x 0 ^ 2 + x 1 ^ 2) - 2 * t * (x 0 + x 1) * (x 2 + x 3) := by
  simp only [hamiltonian, dotProduct, Matrix.mulVec, Fin.sum_univ_four]
  simp
  ring
```

Put $\alpha=\sqrt n$ and $\beta=\sqrt{1-n}$. The pair state has $x_0=x_1=(\alpha-\beta)/2$ and $x_2=x_3=(\alpha+\beta)/2$ (`h0` to `h3`). Its squared norm is $\alpha^2+\beta^2=1$. The occupation is
$$\langle x,N_{b\uparrow}x\rangle=\tfrac12(x_0+x_3)^2+\tfrac12(x_1+x_2)^2=\alpha^2=n,$$
with the general formula as `hocc`. The energy is
$$\tfrac U2(\alpha-\beta)^2-2t(\alpha^2-\beta^2)=\tfrac U2(1-2\alpha\beta)-2t(2n-1)=F(n),$$
where `Real.sqrt_mul` supplies $\sqrt{n(1-n)}=\alpha\beta$. So $F(n)$ is the energy of one particular state of occupation $n$, for any real $t$ and $U$. The theorem does not state that $\psi_n$ has the lowest energy among all states with that occupation.

```lean
/-- For `n` in `[0, 1]` the pair state is normalised, its up-spin bonding occupation is `n`,
and its energy is the functional at `n`. -/
theorem pairState_spec (t U : ℝ) {n : ℝ} (hn : n ∈ Set.Icc (0 : ℝ) 1) :
    pairState n ⬝ᵥ pairState n = 1 ∧
      pairState n ⬝ᵥ bondingNumberUp *ᵥ pairState n = n ∧
      pairState n ⬝ᵥ hamiltonian t U *ᵥ pairState n = functional t U n := by
  have ha : Real.sqrt n ^ 2 = n := Real.sq_sqrt hn.1
  have hb : Real.sqrt (1 - n) ^ 2 = 1 - n := Real.sq_sqrt (sub_nonneg.2 hn.2)
  have h0 : pairState n 0 = Real.sqrt n * (1 / 2) - Real.sqrt (1 - n) * (1 / 2) := by
    simp [pairState, bondingPair, antibondingPair]
  have h1 : pairState n 1 = Real.sqrt n * (1 / 2) - Real.sqrt (1 - n) * (1 / 2) := by
    simp [pairState, bondingPair, antibondingPair]
  have h2 : pairState n 2 = Real.sqrt n * (1 / 2) - Real.sqrt (1 - n) * (-1 / 2) := by
    simp [pairState, bondingPair, antibondingPair]
  have h3 : pairState n 3 = Real.sqrt n * (1 / 2) - Real.sqrt (1 - n) * (-1 / 2) := by
    simp [pairState, bondingPair, antibondingPair]
  have hocc : ∀ x : Fin 4 → ℝ, x ⬝ᵥ bondingNumberUp *ᵥ x
      = (x 0 + x 3) ^ 2 / 2 + (x 1 + x 2) ^ 2 / 2 := by
    intro x
    simp only [bondingNumberUp, dotProduct, Matrix.mulVec, Fin.sum_univ_four]
    simp
    ring
  refine ⟨?_, ?_, ?_⟩
  · simp only [dotProduct, Fin.sum_univ_four, h0, h1, h2, h3]
    linear_combination ha + hb
  · rw [hocc, h0, h1, h2, h3]
    linear_combination ha
  · rw [energy_eq, h0, h1, h2, h3, functional, Real.sqrt_mul hn.1]
    linear_combination (U / 2 - 2 * t) * ha + (U / 2 + 2 * t) * hb
```

It remains to bound all states. Let $p=(U+R)/2$, which is positive for $U\ge0$. Then $U-E_0=p$ and $pE_0=(U^2-R^2)/4=-4t^2$. For a unit vector, replace $E_0$ by $E_0(x_0^2+x_1^2+x_2^2+x_3^2)$:
$$p\,(\langle x,Hx\rangle-E_0)=p^2(x_0^2+x_1^2)+4t^2(x_2^2+x_3^2)-2tp\,(x_0+x_1)(x_2+x_3).$$
Splitting each sum of two squares by $y^2+z^2=\tfrac12(y-z)^2+\tfrac12(y+z)^2$ for real $y,z$ turns the right side into
$$\tfrac12p^2(x_0-x_1)^2+2t^2(x_2-x_3)^2+\tfrac12\big(p(x_0+x_1)-2t(x_2+x_3)\big)^2\ge0 .$$
This is `key`, and $p>0$ gives $\langle x,Hx\rangle\ge E_0$. The state $\psi_{n^*}$ is normalised and has energy $F(n^*)=E_0$, so the bound is reached.

The final theorem reads: for $t>0$ and $U\ge0$, $E_0$ is the least element of the set of values $\langle x,Hx\rangle$ over real $x$ with $\langle x,x\rangle=1$. "Exact energy" is meant in this variational sense, with no eigenvalue equation stated. Complex amplitudes, the two states with parallel spins, an on-site energy difference between the sites and uniqueness of the minimising state are not treated.

```lean
/-- For `t > 0` and `U ≥ 0`, `(U - R)/2` is the least expectation value of the dimer
Hamiltonian over normalised real states. -/
theorem groundEnergy_isLeast {t U : ℝ} (ht : 0 < t) (hU : 0 ≤ U) :
    IsLeast {E | ∃ x : Fin 4 → ℝ, x ⬝ᵥ x = 1 ∧ x ⬝ᵥ hamiltonian t U *ᵥ x = E}
      (groundEnergy t U) := by
  obtain ⟨hR, hR2⟩ := gap_spec ht U
  obtain ⟨hmem, hval⟩ := functional_optimal ht hU
  obtain ⟨hnorm, -, hen⟩ := pairState_spec t U hmem
  refine ⟨⟨_, hnorm, hen.trans hval⟩, ?_⟩
  rintro _ ⟨x, hx, rfl⟩
  simp only [dotProduct, Fin.sum_univ_four] at hx
  -- complete the squares with `p = (U + R)/2`
  have key : (U + gap t U) / 2 * (x ⬝ᵥ hamiltonian t U *ᵥ x - groundEnergy t U)
      = ((U + gap t U) / 2 * (x 0 - x 1)) ^ 2 / 2 + 2 * (t * (x 2 - x 3)) ^ 2
        + ((U + gap t U) / 2 * (x 0 + x 1) - 2 * t * (x 2 + x 3)) ^ 2 / 2 := by
    rw [energy_eq, groundEnergy]
    linear_combination (x 2 ^ 2 + x 3 ^ 2) / 4 * hR2
      + (U + gap t U) / 2 * ((U - gap t U) / 2) * hx
  by_contra hlt
  have hneg : (U + gap t U) / 2 * (x ⬝ᵥ hamiltonian t U *ᵥ x - groundEnergy t U) < 0 :=
    mul_neg_of_pos_of_neg (by positivity) (by linarith [not_le.mp hlt])
  rw [key] at hneg
  exact absurd hneg (not_lt.mpr (by positivity))

end

end HubbardDimerNaturalOccupation
```

```lean
#print axioms HubbardDimerNaturalOccupation.functional_minimum
#print axioms HubbardDimerNaturalOccupation.functional_attractive
#print axioms HubbardDimerNaturalOccupation.groundEnergy_isLeast
```

```
'HubbardDimerNaturalOccupation.functional_minimum' depends on axioms: [propext, Classical.choice, Quot.sound]
'HubbardDimerNaturalOccupation.functional_attractive' depends on axioms: [propext, Classical.choice, Quot.sound]
'HubbardDimerNaturalOccupation.groundEnergy_isLeast' depends on axioms: [propext, Classical.choice, Quot.sound]
```
